import Mathlib

/-!
# Escape from a verify window in an HfO₂ cell: the curvature correction

An HfO₂ cell is reprogrammed until its read current x, measured from the window's midpoint, lies within the half-width ww. Each attempt draws x independently from a smooth density g, with k = g″(0)/g(0). Relaxation adds an independent zero-mean Gaussian shift of standard deviation sg.

For a narrow window, the accepted density p gives h(x) = p(x)+p(−x) ≈ [1+(k/2)(x²−ww²/3)]/ww. The probability of ending outside the window is P = sg∫h(ww−sg·t)Q(t)dt, where Q is the standard Gaussian upper tail and t is the starting distance from the limit crossed, in units of sg. For sg ≪ ww, the range 0 ≤ t ≤ 2ww/sg is extended to infinity. The zeroth, first and second moments of Q, taken as given, are then 1/√(2π), 1/4 and 2/(3√(2π)). A uniform p gives P₀ = sg/(ww√(2π)).
-/

open Real

namespace EscapeFromAVerifyWindowIn

/-- At x = ww, the second-order expression for h, which is the sum of the densities at the two window limits, equals (1 + k·ww²/3)/ww. -/
theorem edge_density_sum_to_second_order (k ww : ℝ) (hww : 0 < ww) :
    (1 + k / 2 * (ww ^ 2 - ww ^ 2 / 3)) / ww = (1 + k * ww ^ 2 / 3) / ww := by
  ring

/-- With x = ww − sg·t, the factor x² − ww²/3 in the curvature term of h equals 2ww²/3 − 2ww·sg·t + sg²t². -/
theorem curvature_factor_in_distance_from_limit (t ww sg : ℝ) (hww : 0 < ww) (hsg : 0 < sg) :
    (ww - sg * t) ^ 2 - ww ^ 2 / 3 = 2 * ww ^ 2 / 3 - 2 * ww * sg * t + sg ^ 2 * t ^ 2 := by
  ring

/-- The approximate expression for P/P₀ − 1, formed from the second-order h and the three moments of Q, equals (k·ww²/3)(1 − (3√(2π)/4)r + r²), where r = sg/ww. -/
theorem relative_escape_correction_factorizes (k ww sg : ℝ) (hww : 0 < ww) (hsg : 0 < sg) :
    √(2 * π) * ((1 + k * ww ^ 2 / 3) / √(2 * π) - k * ww * sg / 4 + k * sg ^ 2 / (3 * √(2 * π))) - 1 = k * ww ^ 2 / 3 * (1 - 3 * √(2 * π) / 4 * sg / ww + (sg / ww) ^ 2) := by
  field_simp
  ring

end EscapeFromAVerifyWindowIn
